import Mathlib

/-!
# Mean-field differences between cut-and-shifted and full pair potentials

Cutting off a pair potential u(r) at distance rc and shifting it to zero there raises a classical fluid's Helmholtz free energy by Kc·Np²/Vol, in first-order perturbation theory with radial distribution function 1. Np is the particle number, Vol the volume, and Kc = (2π/3)∫r³u′(r)dr from rc to infinity.

For the Mie 14-7 potential with well depth e0 and zero crossing at distance sg, Kc becomes K147. Modelling the full fluid as hard spheres of diameter sg with mean-field attraction gives the attraction constant A = (14/11)π·e0·sg³.

The Carnahan–Starling hard-sphere pressure, in units of kT per sphere volume, is φ = eta(1+eta+eta²−eta³)/(1−eta)³, where eta is the packing fraction. phi1 and phi2 are its first and second derivatives with respect to eta; the model's critical point satisfies phi1 = eta·phi2. pol is a quintic in eta. The expressions for K147, phi1 and phi2 are taken as hypotheses.
-/

open Real

namespace MeanFieldDifferencesBetweenCutAnd

/-- The pressure difference, minus the derivative of the free-energy difference Kc·Np²/Vol with respect to volume at fixed particle number, equals Kc times the square of the number density Np/Vol. -/
theorem pressure_shift_eq_const_mul_density_sq (Kc Np Vol : ℝ) (hKc : 0 < Kc) (hNp : 0 < Np) (hVol : 0 < Vol) :
    -deriv (fun Vol ↦ Kc * Np ^ 2 / Vol) Vol = Kc * (Np / Vol) ^ 2 := by
  have hder : HasDerivAt (fun Vol ↦ Kc * Np ^ 2 / Vol) _ Vol :=
    (hasDerivAt_const _ (Kc * Np ^ 2)).fun_div (hasDerivAt_id' _) (by positivity)
  rw [hder.deriv]
  ring

/-- The chemical-potential difference, the derivative of the free-energy difference Kc·Np²/Vol with respect to particle number at fixed volume, equals 2·Kc times the number density Np/Vol. -/
theorem chemical_potential_shift_eq_two_mul_const_mul_density (Kc Np Vol : ℝ) (hKc : 0 < Kc) (hNp : 0 < Np) (hVol : 0 < Vol) :
    deriv (fun Np ↦ Kc * Np ^ 2 / Vol) Np = 2 * Kc * Np / Vol := by
  have hder : HasDerivAt (fun Np ↦ Kc * Np ^ 2 / Vol) _ Np :=
    (((hasDerivAt_id' _).fun_pow 2).const_mul Kc).div_const Vol
  rw [hder.deriv]
  ring

/-- For the Mie 14-7 potential, the given expression for K147 divided by the attraction constant (14/11)π·e0·sg³ equals (11x⁴ − 8x¹¹)/3, where x = sg/rc. -/
theorem mie_14_7_cutoff_const_div_attraction_const (rc sg e0 K147 : ℝ) (hrc : 0 < rc) (hsg : 0 < sg) (he0 : 0 < e0)
    (eK147 : K147 = 14 / 3 * π * e0 * sg ^ 3 * (sg / rc) ^ 4 * (1 - 8 * (sg / rc) ^ 7 / 11)) :
    K147 / (14 / 11 * π * e0 * sg ^ 3) = (11 * (sg / rc) ^ 4 - 8 * (sg / rc) ^ 11) / 3 := by
  subst eK147
  field_simp

/-- With the given Carnahan–Starling expressions for phi1 and phi2 and a positive packing fraction eta ≠ 1, the difference phi1 − eta·phi2 multiplied by (1 − eta)⁵ equals the polynomial pol = 1 − 5·eta − 20·eta² − 4·eta³ + 5·eta⁴ − eta⁵. -/
theorem carnahan_starling_critical_condition_times_denominator_eq_quintic (eta phi1 phi2 pol : ℝ) (heta : 0 < eta) (hne : (1 - eta) ^ 4 ≠ 0)
    (hne1 : (1 - eta) ^ 5 ≠ 0)
    (ephi1 : phi1 = (1 + 4 * eta + 4 * eta ^ 2 - 4 * eta ^ 3 + eta ^ 4) / (1 - eta) ^ 4)
    (ephi2 : phi2 = (8 + 20 * eta - 4 * eta ^ 2) / (1 - eta) ^ 5)
    (epol : pol = 1 - 5 * eta - 20 * eta ^ 2 - 4 * eta ^ 3 + 5 * eta ^ 4 - eta ^ 5) :
    (phi1 - eta * phi2) * (1 - eta) ^ 5 = pol := by
  subst epol ephi2 ephi1
  grind

end MeanFieldDifferencesBetweenCutAnd
